import Mathlib

/-!
# Current–voltage curve and negative differential resistance of a model thyristor

A model silicon thyristor in steady, isothermal forward operation carries anode current J. Its blocking junction, at voltage Vj, multiplies a generation current Ja and the emitter current αJ by a factor M. The assumed laws are J = M(αJ + Ja), M = 1/(1 − Vj/Vb), α = J/(J + Jb) and anode voltage V = Vj + rs·J. Here Vb is the avalanche voltage, Jb the current scale of the gain α, and rs the series resistance; the model takes 0 < Ja < Jb and 0 ≤ Vj < Vb.

The resulting curve is V(J) = Vb·(Jb/(J + Jb) − Ja/J) + rs·J, and −dV/dJ is its negative differential resistance. The parameter u is (Ja/Jb)^(1/3), so Ja = u³·Jb. A source voltage W drives the device through a load resistor; Kk is the load resistance plus rs.
-/

open Real

namespace CurrentVoltageCurveAndNegativeDifferential

/-- If the junction voltage obeys Vj/Vb = Jb/(J + Jb) − Ja/J and this ratio differs from 1, the current balance M(αJ + Ja) = J holds. -/
theorem junction_voltage_satisfies_current_balance (J Ja Jb : ℝ) (hJ : 0 < J) (hJa : 0 < Ja) (hJb : 0 < Jb)
    (hne : 1 - (Jb / (J + Jb) - Ja / J) ≠ 0) :
    (J / (J + Jb) * J + Ja) / (1 - (Jb / (J + Jb) - Ja / J)) = J := by
  grind

/-- With Ja = u³·Jb, the junction voltage ratio Vj/Vb = Jb/(J + Jb) − Ja/J is zero at the current J = Ja·Jb/(Jb − Ja). -/
theorem junction_voltage_vanishes_at_zero_bias_current (Jb u : ℝ) (hJb : 0 < Jb) (hu : 0 < u)
    (hne : u ^ 3 * Jb * Jb / (Jb - u ^ 3 * Jb) + Jb ≠ 0) (hne1 : Jb - u ^ 3 * Jb ≠ 0)
    (hne2 : u ^ 3 * Jb * Jb / (Jb - u ^ 3 * Jb) ≠ 0) :
    Jb / (u ^ 3 * Jb * Jb / (Jb - u ^ 3 * Jb) + Jb) - u ^ 3 * Jb / (u ^ 3 * Jb * Jb / (Jb - u ^ 3 * Jb)) = 0 := by
  grind

/-- At any positive anode current J, the negative differential resistance is −dV/dJ = Vb·(Jb/(J + Jb)² − Ja/J²) − rs. -/
theorem negative_differential_resistance_formula (J Vb Ja Jb rs : ℝ) (hJ : 0 < J) (hVb : 0 < Vb) (hJa : 0 < Ja) (hJb : 0 < Jb)
    (hrs : 0 < rs) :
    -deriv (fun J ↦ Vb * (Jb / (J + Jb) - Ja / J) + rs * J) J = Vb * (Jb / (J + Jb) ^ 2 - Ja / J ^ 2) - rs := by
  have hder : HasDerivAt (fun J ↦ Vb * (Jb / (J + Jb) - Ja / J) + rs * J) _ J :=
    ((((hasDerivAt_const _ Jb).fun_div ((hasDerivAt_id' _).add_const Jb) (by positivity)).fun_sub ((hasDerivAt_const _ Ja).fun_div (hasDerivAt_id' _) (by positivity))).const_mul Vb).fun_add ((hasDerivAt_id' _).const_mul rs)
  rw [hder.deriv]
  ring

/-- With Ja = u³·Jb, at the current J = Jb·u/(1 − u), where the gain α equals u, the negative differential resistance is (Vb/Jb)·(1 − u)³ − rs. -/
theorem negative_differential_resistance_where_gain_equals_u (Vb Jb rs u : ℝ) (hVb : 0 < Vb) (hJb : 0 < Jb) (hrs : 0 < rs) (hu : 0 < u)
    (hne : Jb * u / (1 - u) + Jb ≠ 0) (hne1 : 1 - u ≠ 0) (hne2 : Jb * u / (1 - u) ≠ 0) :
    -deriv (fun J ↦ Vb * (Jb / (J + Jb) - u ^ 3 * Jb / J) + rs * J) (Jb * u / (1 - u)) = Vb / Jb * (1 - u) ^ 3 - rs := by
  have hder : HasDerivAt (fun J ↦ Vb * (Jb / (J + Jb) - u ^ 3 * Jb / J) + rs * J) _ (Jb * u / (1 - u)) :=
    ((((hasDerivAt_const _ Jb).fun_div ((hasDerivAt_id' _).add_const Jb) (by positivity)).fun_sub ((hasDerivAt_const _ (u ^ 3 * Jb)).fun_div (hasDerivAt_id' _) (by positivity))).const_mul Vb).fun_add ((hasDerivAt_id' _).const_mul rs)
  rw [hder.deriv]
  field_simp
  ring

/-- Doubling the device area, that is, doubling Ja and Jb and halving rs, gives an anode voltage at current J equal to that of the original device at J/2. -/
theorem doubled_area_gives_voltage_at_half_current (J Vb Ja Jb rs : ℝ) (hJ : 0 < J) (hVb : 0 < Vb) (hJa : 0 < Ja) (hJb : 0 < Jb)
    (hrs : 0 < rs) :
    Vb * (2 * Jb / (J + 2 * Jb) - 2 * Ja / J) + rs / 2 * J = Vb * (Jb / (J / 2 + Jb) - Ja / (J / 2)) + rs * (J / 2) := by
  field_simp

/-- With Ja = u³·Jb, at the current J = Jb·u³/(1 − u³), where the junction voltage is zero, −dV/dJ equals −(Vb/Jb)·(1 − u³)³/u³ − rs. -/
theorem negative_differential_resistance_at_zero_junction_voltage (Vb Jb rs u : ℝ) (hVb : 0 < Vb) (hJb : 0 < Jb) (hrs : 0 < rs) (hu : 0 < u)
    (hne : Jb * u ^ 3 / (1 - u ^ 3) + Jb ≠ 0) (hne1 : 1 - u ^ 3 ≠ 0)
    (hne2 : Jb * u ^ 3 / (1 - u ^ 3) ≠ 0) :
    -deriv (fun J ↦ Vb * (Jb / (J + Jb) - u ^ 3 * Jb / J) + rs * J) (Jb * u ^ 3 / (1 - u ^ 3)) = (-Vb) / Jb * (1 - u ^ 3) ^ 3 / u ^ 3 - rs := by
  have hder : HasDerivAt (fun J ↦ Vb * (Jb / (J + Jb) - u ^ 3 * Jb / J) + rs * J) _ (Jb * u ^ 3 / (1 - u ^ 3)) :=
    ((((hasDerivAt_const _ Jb).fun_div ((hasDerivAt_id' _).add_const Jb) (by positivity)).fun_sub ((hasDerivAt_const _ (u ^ 3 * Jb)).fun_div (hasDerivAt_id' _) (by positivity))).const_mul Vb).fun_add ((hasDerivAt_id' _).const_mul rs)
  rw [hder.deriv]
  field_simp
  ring

/-- The voltage across device and load minus the source voltage W, multiplied by J·(J + Jb), equals the cubic Kk·J³ + (Kk·Jb − W)·J² + (Vb·(Jb − Ja) − W·Jb)·J − Vb·Ja·Jb. -/
theorem circuit_equation_as_cubic_in_current (J Vb Ja Jb Kk W : ℝ) (hJ : 0 < J) (hVb : 0 < Vb) (hJa : 0 < Ja) (hJb : 0 < Jb)
    (hKk : 0 < Kk) (hW : 0 < W) :
    (Vb * (Jb / (J + Jb) - Ja / J) + Kk * J - W) * J * (J + Jb) = Kk * J ^ 3 + (Kk * Jb - W) * J ^ 2 + (Vb * (Jb - Ja) - W * Jb) * J - Vb * Ja * Jb := by
  field_simp
  ring

end CurrentVoltageCurveAndNegativeDifferential
